import Mathlib

/-!
# Hydrogen diffusion and trapping beneath a receding silicon surface

Hydrogen diffuses into silicon whose surface recedes at constant speed vs. Immobile, far-from-saturated traps capture it irreversibly at ks times the mobile concentration; ks is the trapping rate and Ds the diffusivity. With x the inward coordinate fixed in the crystal and t the time, the depth is x−vs·t. The steady mobile concentration, normalized to 1 at the surface, is exp(−qs·(x−vs·t)), where the inverse decay length qs is the positive root of Ds·q²−vs·q−ks = 0.

Two runs with common diffusivity and trapping rate have surface speeds u1, u2 and decay lengths m1, m2. For each run the quadratic gives the steady-state condition: diffusivity − trapping rate × (decay length)² = speed × decay length. With dd = m1²−m2² ≠ 0, the inferred diffusivity is Df = m1·m2·(u2·m1−u1·m2)/dd and the inferred trapping rate is kf = (u2·m2−u1·m1)/dd. Derivatives with respect to one of u1, u2, m1, m2 hold the other three fixed.
-/

open Real

namespace HydrogenDiffusionAndTrappingBeneathA

/-- At a fixed position x in the crystal, the time derivative of the trapped concentration ks/(vs·qs)·exp(−qs·(x−vs·t)) equals ks times the mobile concentration exp(−qs·(x−vs·t)). -/
theorem trapped_profile_grows_at_capture_rate (x t Ds ks vs qs : ℝ) (hx : 0 < x) (ht : 0 < t) (hDs : 0 < Ds) (hks : 0 < ks)
    (hvs : 0 < vs) (eqs : qs = (vs + √(vs ^ 2 + 4 * ks * Ds)) / (2 * Ds)) :
    deriv (fun t ↦ ks / (vs * ((vs + √(vs ^ 2 + 4 * ks * Ds)) / (2 * Ds))) * exp ((-((vs + √(vs ^ 2 + 4 * ks * Ds)) / (2 * Ds))) * (x - vs * t))) t = ks * exp ((-qs) * (x - vs * t)) := by
  subst eqs
  have hder : HasDerivAt (fun t ↦ ks / (vs * ((vs + √(vs ^ 2 + 4 * ks * Ds)) / (2 * Ds))) * exp ((-((vs + √(vs ^ 2 + 4 * ks * Ds)) / (2 * Ds))) * (x - vs * t))) _ t :=
    ((((hasDerivAt_id' _).const_mul vs).const_sub x).const_mul (-((vs + √(vs ^ 2 + 4 * ks * Ds)) / (2 * Ds)))).exp.const_mul (ks / (vs * ((vs + √(vs ^ 2 + 4 * ks * Ds)) / (2 * Ds))))
  rw [hder.deriv]
  field_simp

/-- The inferred diffusivity and trapping rate satisfy the steady-state condition of run 1: Df − kf·m1² = u1·m1. -/
theorem inferred_parameters_satisfy_run1_condition (u1 u2 m1 m2 dd Df kf : ℝ) (hu1 : 0 < u1) (hu2 : 0 < u2) (hm1 : 0 < m1) (hm2 : 0 < m2)
    (hne : dd ≠ 0) (edd : dd = m1 ^ 2 - m2 ^ 2)
    (eDf : Df = m1 * m2 * (u2 * m1 - u1 * m2) / dd) (ekf : kf = (u2 * m2 - u1 * m1) / dd) :
    Df - kf * m1 ^ 2 = u1 * m1 := by
  subst ekf eDf edd
  field_simp
  ring

/-- The inferred diffusivity and trapping rate satisfy the steady-state condition of run 2: Df − kf·m2² = u2·m2. -/
theorem inferred_parameters_satisfy_run2_condition (u1 u2 m1 m2 dd Df kf : ℝ) (hu1 : 0 < u1) (hu2 : 0 < u2) (hm1 : 0 < m1) (hm2 : 0 < m2)
    (hne : dd ≠ 0) (edd : dd = m1 ^ 2 - m2 ^ 2)
    (eDf : Df = m1 * m2 * (u2 * m1 - u1 * m2) / dd) (ekf : kf = (u2 * m2 - u1 * m1) / dd) :
    Df - kf * m2 ^ 2 = u2 * m2 := by
  subst ekf eDf edd
  field_simp
  ring

/-- The decay length m1 times the derivative of the inferred trapping rate with respect to m1 equals −(u1·m1 + 2·kf·m1²)/dd. -/
theorem trapping_rate_sensitivity_to_run1_decay_length (u1 u2 m1 m2 dd kf : ℝ) (hu1 : 0 < u1) (hu2 : 0 < u2) (hm1 : 0 < m1) (hm2 : 0 < m2)
    (hne : dd ≠ 0) (hne1 : m1 ^ 2 - m2 ^ 2 ≠ 0) (edd : dd = m1 ^ 2 - m2 ^ 2)
    (ekf : kf = (u2 * m2 - u1 * m1) / dd) :
    m1 * deriv (fun m1 ↦ (u2 * m2 - u1 * m1) / (m1 ^ 2 - m2 ^ 2)) m1 = (-(u1 * m1 + 2 * kf * m1 ^ 2)) / dd := by
  subst ekf edd
  have hder : HasDerivAt (fun m1 ↦ (u2 * m2 - u1 * m1) / (m1 ^ 2 - m2 ^ 2)) _ m1 :=
    (((hasDerivAt_id' _).const_mul u1).const_sub (u2 * m2)).fun_div (((hasDerivAt_id' _).fun_pow 2).sub_const (m2 ^ 2)) hne1
  rw [hder.deriv]
  field_simp
  ring

/-- The decay length m2 times the derivative of the inferred trapping rate with respect to m2 equals (u2·m2 + 2·kf·m2²)/dd. -/
theorem trapping_rate_sensitivity_to_run2_decay_length (u1 u2 m1 m2 dd kf : ℝ) (hu1 : 0 < u1) (hu2 : 0 < u2) (hm1 : 0 < m1) (hm2 : 0 < m2)
    (hne : dd ≠ 0) (hne1 : m1 ^ 2 - m2 ^ 2 ≠ 0) (edd : dd = m1 ^ 2 - m2 ^ 2)
    (ekf : kf = (u2 * m2 - u1 * m1) / dd) :
    m2 * deriv (fun m2 ↦ (u2 * m2 - u1 * m1) / (m1 ^ 2 - m2 ^ 2)) m2 = (u2 * m2 + 2 * kf * m2 ^ 2) / dd := by
  subst ekf edd
  have hder : HasDerivAt (fun m2 ↦ (u2 * m2 - u1 * m1) / (m1 ^ 2 - m2 ^ 2)) _ m2 :=
    (((hasDerivAt_id' _).const_mul u2).sub_const (u1 * m1)).fun_div (((hasDerivAt_id' _).fun_pow 2).const_sub (m1 ^ 2)) hne1
  rw [hder.deriv]
  field_simp
  ring

/-- The decay length m1 times the derivative of the inferred diffusivity with respect to m1 equals −m2²·(u1·m1 + 2·kf·m1²)/dd. -/
theorem diffusivity_sensitivity_to_run1_decay_length (u1 u2 m1 m2 dd kf : ℝ) (hu1 : 0 < u1) (hu2 : 0 < u2) (hm1 : 0 < m1) (hm2 : 0 < m2)
    (hne : dd ≠ 0) (hne1 : m1 ^ 2 - m2 ^ 2 ≠ 0) (edd : dd = m1 ^ 2 - m2 ^ 2)
    (ekf : kf = (u2 * m2 - u1 * m1) / dd) :
    m1 * deriv (fun m1 ↦ m1 * m2 * (u2 * m1 - u1 * m2) / (m1 ^ 2 - m2 ^ 2)) m1 = (-m2 ^ 2) * (u1 * m1 + 2 * kf * m1 ^ 2) / dd := by
  subst ekf edd
  have hder : HasDerivAt (fun m1 ↦ m1 * m2 * (u2 * m1 - u1 * m2) / (m1 ^ 2 - m2 ^ 2)) _ m1 :=
    (((hasDerivAt_id' _).mul_const m2).fun_mul (((hasDerivAt_id' _).const_mul u2).sub_const (u1 * m2))).fun_div (((hasDerivAt_id' _).fun_pow 2).sub_const (m2 ^ 2)) hne1
  rw [hder.deriv]
  field_simp
  ring

/-- The surface speed u2 times the derivative of the inferred diffusivity with respect to u2 equals m1²·u2·m2/dd. -/
theorem diffusivity_sensitivity_to_run2_speed (u1 u2 m1 m2 dd : ℝ) (hu1 : 0 < u1) (hu2 : 0 < u2) (hm1 : 0 < m1) (hm2 : 0 < m2)
    (hne : m1 ^ 2 - m2 ^ 2 ≠ 0) (hne1 : dd ≠ 0) (edd : dd = m1 ^ 2 - m2 ^ 2) :
    u2 * deriv (fun u2 ↦ m1 * m2 * (u2 * m1 - u1 * m2) / (m1 ^ 2 - m2 ^ 2)) u2 = m1 ^ 2 * u2 * m2 / dd := by
  subst edd
  have hder : HasDerivAt (fun u2 ↦ m1 * m2 * (u2 * m1 - u1 * m2) / (m1 ^ 2 - m2 ^ 2)) _ u2 :=
    ((((hasDerivAt_id' _).mul_const m1).sub_const (u1 * m2)).const_mul (m1 * m2)).div_const (m1 ^ 2 - m2 ^ 2)
  rw [hder.deriv]
  ring

end HydrogenDiffusionAndTrappingBeneathA
